import Mathlib

/-!
# Volume balance for silicon interstitials injected by a growing oxide

A planar oxide grows on silicon; misfit is relieved by ejecting silicon atoms into the crystal. Os is the volume per silicon atom, r·Os that per SiO₂ unit. Per unit area, No atoms are oxidised and th·No ejected, giving oxide thickness r·Os·No and interface recession Os·No·(1 + th); their difference is the outer surface's rise. Assuming ejection stops when this rise vanishes, the yield th is at most r − 1, and the ejected fraction of removed atoms at most (r − 1)/r.

The symbol y is the relieved share of misfit, th/(r − 1), or, in the compression theorem, the oxide's fractional volume compression. The symbol x is the misfit r − 1, or, in the last theorem, the reduced time 4·Bs·ts/As². The thickness X follows the Deal–Grove law X² + As·X = Bs·ts, with time ts and constants As, Bs.
-/

open Real

namespace VolumeBalanceForSiliconInterstitialsInjected

/-- The oxide thickness minus the interface recession, divided by the oxide thickness, equals (r − 1 − th)/r. -/
theorem surface_rise_per_oxide_thickness (r Os No th : ℝ) (hr : 0 < r) (hOs : 0 < Os) (hNo : 0 < No) (hth : 0 < th) :
    (r * Os * No - Os * (No + th * No)) / (r * Os * No) = (r - 1 - th) / r := by
  field_simp
  ring

/-- For the yield y·(r − 1), where y is the share of misfit relieved by ejection, the surface rise per oxide thickness equals (1 − y)·(r − 1)/r. -/
theorem surface_rise_in_terms_of_relieved_share (y r : ℝ) (hy : 0 < y) (hr : 0 < r) :
    (r - 1 - y * (r - 1)) / r = (1 - y) * (r - 1) / r := by
  ring

/-- The surface rise plus the volume Os·th·No of the ejected atoms per unit area equals (r − 1)/r times the oxide thickness, whatever the positive yield th. -/
theorem surface_rise_plus_ejected_volume_independent_of_yield (r Os No th : ℝ) (hr : 0 < r) (hOs : 0 < Os) (hNo : 0 < No) (hth : 0 < th) :
    r * Os * No - Os * No * (1 + th) + Os * th * No = (r - 1) / r * (r * Os * No) := by
  field_simp
  ring

/-- For the yield ceiling x = r − 1, the product (1 + x)·d(ln x)/dx equals (1 + x)/x. Since r = 1 + x, this product is d(ln x)/d(ln r), the derivative with respect to ln r. -/
theorem log_log_sensitivity_of_yield_ceiling (x : ℝ) (hx : 0 < x) :
    (1 + x) * deriv (fun x ↦ log x) x = (1 + x) / x := by
  have hder : HasDerivAt (fun x ↦ log x) _ x :=
    (hasDerivAt_id' _).log (by positivity)
  rw [hder.deriv]
  ring

/-- For the ceiling x/(1 + x) on the ejected fraction, the product (1 + x)·d ln(x/(1 + x))/dx equals 1/x. Since r = 1 + x, this product is the derivative of the ceiling's logarithm with respect to ln r. -/
theorem log_log_sensitivity_of_fraction_ceiling (x : ℝ) (hx : 0 < x) :
    (1 + x) * deriv (fun x ↦ log (x / (1 + x))) x = 1 / x := by
  have hder : HasDerivAt (fun x ↦ log (x / (1 + x))) _ x :=
    ((hasDerivAt_id' _).fun_div ((hasDerivAt_id' _).const_add 1) (by positivity)).log (by positivity)
  rw [hder.deriv]
  field_simp
  ring

/-- At fixed misfit x, the derivative of the ejected fraction y·x/(1 + y·x) with respect to the relieved share y equals x/(1 + x)² at y = 1. -/
theorem slope_of_ejected_fraction_at_full_relief (x : ℝ) (hx : 0 < x) :
    deriv (fun y ↦ y * x / (1 + y * x)) 1 = x / (1 + x) ^ 2 := by
  have hder : HasDerivAt (fun y ↦ y * x / (1 + y * x)) _ 1 :=
    ((hasDerivAt_id' _).mul_const x).fun_div (((hasDerivAt_id' _).mul_const x).const_add 1) (by positivity)
  rw [hder.deriv]
  ring

/-- For an oxide with fractional volume compression y, the ceiling on the ejected fraction, 1 − 1/(r·(1 − y)), has derivative −1/r with respect to y at y = 0. -/
theorem initial_slope_of_fraction_ceiling_under_compression (r : ℝ) (hr : 0 < r) (hne : r * (1 - 0) ≠ 0) :
    deriv (fun y ↦ 1 - 1 / (r * (1 - y))) 0 = (-1) / r := by
  have hder : HasDerivAt (fun y ↦ 1 - 1 / (r * (1 - y))) _ 0 :=
    ((hasDerivAt_const _ 1).fun_div (((hasDerivAt_id' _).const_sub 1).const_mul r) (by positivity)).const_sub 1
  rw [hder.deriv]
  field_simp
  ring

/-- The derivative of the Deal–Grove thickness (As/2)·(√(1 + 4·Bs·ts/As²) − 1) with respect to the time ts equals Bs/(As·√(1 + 4·Bs·ts/As²)). -/
theorem deal_grove_growth_rate (As Bs ts : ℝ) (hAs : 0 < As) (hBs : 0 < Bs) (hts : 0 < ts) :
    deriv (fun ts ↦ As / 2 * (√(1 + 4 * Bs * ts / As ^ 2) - 1)) ts = Bs / (As * √(1 + 4 * Bs * ts / As ^ 2)) := by
  have hder : HasDerivAt (fun ts ↦ As / 2 * (√(1 + 4 * Bs * ts / As ^ 2) - 1)) _ ts :=
    ((((((hasDerivAt_id' _).const_mul (4 * Bs)).div_const (As ^ 2)).const_add 1).sqrt (by positivity)).sub_const 1).const_mul (As / 2)
  rw [hder.deriv]
  field_simp
  ring

/-- At reduced time x > 0, the expression 2·(√(1 + x) − 1)/x, which is the Deal–Grove thickness divided by its linear-growth value Bs·ts/As, equals 2/(√(1 + x) + 1). -/
theorem thickness_relative_to_linear_growth (x : ℝ) (hx : 0 < x) :
    2 * (√(1 + x) - 1) / x = 2 / (√(1 + x) + 1) := by
  grind

end VolumeBalanceForSiliconInterstitialsInjected
